import Mathlib

/-!
# Charge and capacitance of a MOS varactor model

The capacitance of a MOS varactor depends only on its present gate-to-well voltage. In the first theorem, v is this voltage and the capacitance is a + b·tanh(v/w), where a is the capacitance at zero voltage, b the amplitude of the tanh term and w its voltage scale. The second theorem takes a different capacitance, exp(s·u) at voltage u, in units of its value at zero voltage, where s is its relative slope with voltage. The voltage rises from x to x + 2d in one step and returns in two steps of size d. The charge entering the gate in each step is computed as the mean of the old and new capacitances times the voltage change. All named quantities are taken as positive.
-/

open Real

namespace ChargeAndCapacitanceOfAMos

/-- The derivative of the charge function a·v + b·w·ln cosh(v/w) with respect to the voltage v is the capacitance a + b·tanh(v/w). -/
theorem deriv_charge_eq_tanh_capacitance (a b v w : ℝ) (ha : 0 < a) (hb : 0 < b) (hv : 0 < v) (hw : 0 < w) :
    deriv (fun v ↦ a * v + b * w * log (cosh (v / w))) v = a + b * tanh (v / w) := by
  have hder : HasDerivAt (fun v ↦ a * v + b * w * log (cosh (v / w))) _ v :=
    ((hasDerivAt_id' _).const_mul a).fun_add ((((hasDerivAt_id' _).div_const w).cosh.log (by positivity)).const_mul (b * w))
  rw [hder.deriv]
  rw [Real.tanh_eq_sinh_div_cosh]
  field_simp

/-- For the exponential capacitance, the charge increments computed over one step up and two steps back add to d times the difference between the mean of the two end capacitances and the midpoint capacitance. -/
theorem mean_capacitance_net_charge_one_step_up_two_down (s x d : ℝ) (hs : 0 < s) (hx : 0 < x) (hd : 0 < d) :
    (exp (s * x) + exp (s * (x + 2 * d))) / 2 * 2 * d - (exp (s * (x + 2 * d)) + exp (s * (x + d))) / 2 * d - (exp (s * (x + d)) + exp (s * x)) / 2 * d = d * ((exp (s * x) + exp (s * (x + 2 * d))) / 2 - exp (s * (x + d))) := by
  ring

end ChargeAndCapacitanceOfAMos
